import Mathlib

/-!
# Harmonic oscillator: quantum energy and the temperature dependence of the primitive path integral

A particle in a one-dimensional harmonic well of angular frequency ω is in canonical equilibrium at temperature T. In the theorems, b > 0 is the inverse temperature β = 1/(k_B T), w > 0 is the vibrational quantum ħω, and log is the natural logarithm. The quantum partition function is taken as given, Z = 1/(2 sinh(bw/2)), and the energy is E = −∂ ln Z/∂b.

A path integral with the primitive action represents the particle by a closed chain of P beads. Its partition function, also taken as given, is Z_P = 1/(2 sinh(Pθ/2)), where the parameter θ = 2 arsinh(bw/(2P)) carries the temperature dependence. The bead number P is a positive integer, though it may be any positive real number in the theorem on θ. Derivatives are with respect to b at fixed w and P.
-/

open Real

namespace HarmonicOscillatorQuantumEnergyAndThe

/-- For the quantum partition function Z = 1/(2 sinh(bw/2)), the energy −∂ ln Z/∂b equals (w/2) coth(bw/2). -/
theorem quantum_energy_from_partition_function (b w : ℝ) (hb : 0 < b) (hw : 0 < w) :
    -deriv (fun b ↦ log (1 / (2 * sinh (b * w / 2)))) b = w / 2 / tanh (b * w / 2) := by
  have hder : HasDerivAt (fun b ↦ log (1 / (2 * sinh (b * w / 2)))) _ b :=
    ((hasDerivAt_const _ 1).fun_div ((((hasDerivAt_id' _).mul_const w).div_const 2).sinh.const_mul 2) (by positivity)).log (by positivity)
  rw [hder.deriv]
  simp only [Real.sinh_eq, Real.cosh_eq, Real.tanh_eq_sinh_div_cosh]
  field_simp
  ring

/-- At fixed bead number P, the derivative of θ = 2 arsinh(bw/(2P)) with respect to the inverse temperature b equals w/(P cosh(θ/2)). -/
theorem deriv_theta_wrt_inverse_temperature (b w P : ℝ) (hb : 0 < b) (hw : 0 < w) (hP : 0 < P) :
    deriv (fun b ↦ 2 * arsinh (b * w / (2 * P))) b = w / (P * cosh (arsinh (b * w / (2 * P)))) := by
  have hder : HasDerivAt (fun b ↦ 2 * arsinh (b * w / (2 * P))) _ b :=
    (((hasDerivAt_id' _).mul_const w).div_const (2 * P)).arsinh.const_mul 2
  rw [hder.deriv]
  simp
  ring

end HarmonicOscillatorQuantumEnergyAndThe
